import Mathlib

/-!
# Pair creation in a standing light wave: Faraday's law and the intensity slopes of the probability

Counter-propagating waves form the standing wave E_x = E cos kz cos ωt, B_y = (E/c) sin kz sin ωt, with ω = ck and intensity I = ε₀cE²/2. At an antinode, modelled as a uniform classical field, electron–positron pairs (mass m, charges ∓e) arise adiabatically from the vacuum. The zero-momentum probability per spin state and half-cycle is P = exp(−W). With γ = mcω/(eE), two limits are taken as given: W = 2N(ln 4γ − 1) for γ ≫ 1 (multiphoton), where N = 2mc²/(ħω) is the threshold photon number, and W = W₀ = πm²c³/(eħE) for γ ≪ 1 (tunnelling).

In the Faraday theorem, x = kz and s = ωt. In both slope theorems, x = I. In the multiphoton one, b = N and q = γ√I, constant at fixed frequency. In the tunnelling one, b is the constant W₀√I.
-/

open Real

namespace PairCreationInAStandingLight

/-- For positive phases x = kz and s = ωt, the x-derivative of the electric profile cos x cos s equals minus the s-derivative of the magnetic profile sin x sin s. This is Faraday's law for the standing wave in dimensionless form. -/
theorem standing_wave_satisfies_faraday_law (x s : ℝ) (hx : 0 < x) (hs : 0 < s) :
    deriv (fun x ↦ cos x * cos s) x = -deriv (fun s ↦ sin x * sin s) s := by
  have hder1 : HasDerivAt (fun x ↦ cos x * cos s) _ x :=
    (hasDerivAt_id' _).cos.mul_const (cos s)
  have hder2 : HasDerivAt (fun s ↦ sin x * sin s) _ s :=
    (hasDerivAt_id' _).sin.const_mul (sin x)
  rw [hder1.deriv, hder2.deriv]
  ring

/-- For the multiphoton form ln P = −2N(ln 4γ − 1) with γ = q/√I, the logarithmic slope I · d(ln P)/dI at fixed frequency equals the threshold photon number N. -/
theorem multiphoton_log_slope_eq_photon_number (x q b : ℝ) (hx : 0 < x) (hq : 0 < q) (hb : 0 < b) :
    x * deriv (fun x ↦ (-2) * b * (log (4 * q / √x) - 1)) x = b := by
  have hder : HasDerivAt (fun x ↦ (-2) * b * (log (4 * q / √x) - 1)) _ x :=
    ((((hasDerivAt_const _ (4 * q)).fun_div ((hasDerivAt_id' _).sqrt (by positivity)) (by positivity)).log (by positivity)).sub_const 1).const_mul ((-2) * b)
  rw [hder.deriv]
  field_simp
  rw [Real.sq_sqrt (by positivity)]
  ring

/-- For the tunnelling form ln P = −W₀ with W₀ = b/√I, the logarithmic slope I · d(ln P)/dI equals b/(2√I), that is, W₀/2. -/
theorem tunnelling_log_slope_eq_half_exponent (x b : ℝ) (hx : 0 < x) (hb : 0 < b) :
    x * deriv (fun x ↦ (-b) / √x) x = b / (2 * √x) := by
  have hder : HasDerivAt (fun x ↦ (-b) / √x) _ x :=
    (hasDerivAt_const _ (-b)).fun_div ((hasDerivAt_id' _).sqrt (by positivity)) (by positivity)
  rw [hder.deriv]
  field_simp
  rw [Real.sq_sqrt (by positivity)]
  ring

end PairCreationInAStandingLight
